import Mathlib

/-!
# Boundary values of the zero-range pair function in the lowest-order constrained-variational model

In the lowest-order constrained-variational model of a Fermi gas with two equally populated spin states, each pair of unlike spins at separation r carries a correlation factor f(r) that heals to 1 at a distance d. The fermions have mass m and a zero-range interaction with scattering length a > 0. On the repulsive branch the pair equation has the eigenvalue ħ²x²/(md²), which defines the dimensionless wave number x > 0. With t = r/d and u = t·f, the equation reads u″ = −x²u, healing requires u(1) = u′(1) = 1, and the solution is u(t) = cos(x(1 − t)) − sin(x(1 − t))/x. Primes denote derivatives with respect to t. The zero-range interaction is represented by the contact condition u(0)/u′(0) = −a/d. In the theorems, ad stands for the ratio a/d.
-/

open Real

namespace BoundaryValuesOfTheZeroRange

/-- For x > 0, the pair function u(t) = cos(x(1 − t)) − sin(x(1 − t))/x takes the value 1 at the healing distance, t = 1. -/
theorem pair_function_eq_one_at_healing_distance (x : ℝ) (hx : 0 < x) :
    cos (x * (1 - 1)) - sin (x * (1 - 1)) / x = 1 := by
  norm_num

/-- If a/d = (sin x − x cos x)/[x(cos x + x sin x)], with x > 0 and with this denominator and u′(0) nonzero, then the pair function satisfies the contact condition u(0)/u′(0) = −a/d. -/
theorem pair_function_satisfies_contact_condition (x ad : ℝ) (hx : 0 < x) (hne : x * (cos x + x * sin x) ≠ 0)
    (hne1 : deriv (fun t ↦ cos (x * (1 - t)) - sin (x * (1 - t)) / x) 0 ≠ 0)
    (ead : ad = (sin x - x * cos x) / (x * (cos x + x * sin x))) :
    (cos (x * (1 - 0)) - sin (x * (1 - 0)) / x) / deriv (fun t ↦ cos (x * (1 - t)) - sin (x * (1 - t)) / x) 0 = -ad := by
  subst ead
  have hder : HasDerivAt (fun t ↦ cos (x * (1 - t)) - sin (x * (1 - t)) / x) _ 0 :=
    (((hasDerivAt_id' _).const_sub 1).const_mul x).cos.fun_sub ((((hasDerivAt_id' _).const_sub 1).const_mul x).sin.div_const x)
  rw [hder.deriv]
  field_simp
  ring

end BoundaryValuesOfTheZeroRange
